import Mathlib

/-!
# Backscattering and ballisticity in a quasi-ballistic pFET

Holes enter the channel of a saturated pFET at x = 0. In the critical layer up to x = l, a fraction dx/lam of each directed flux is reversed in a length dx; beyond l no hole returns. Fp and Fm are the forward and backward fluxes, J = Fp − Fm, r is Fm/Fp at x = 0, and vi is their common mean speed. In a nondegenerate gas with transport mass mx, scattering time tau and thermal energy th = k_BT, vm is the injection velocity, lm the value of lam, and Bm the ballisticity: the average velocity at x = 0 divided by vm. At fixed hole density, s is the fractional change of the on-current divided by that of the mobility μ. The injection velocity scales as μ^a and l as μ^(−b); Bx is the ballisticity computed from s, a and b.
-/

open Real

namespace BackscatteringAndBallisticityInAQuasi

/-- The linear profile of the forward flux satisfies its balance equation: its derivative with respect to x is −(Fp − Fm)/lam. -/
theorem forward_flux_satisfies_balance (x l lam J Fm Fp : ℝ) (hx : 0 < x) (hl : 0 < l) (hlam : 0 < lam) (hJ : 0 < J)
    (eFm : Fm = J * (l - x) / lam) (eFp : Fp = J * (1 + (l - x) / lam)) :
    deriv (fun x ↦ J * (1 + (l - x) / lam)) x = (-(Fp - Fm)) / lam := by
  subst eFp eFm
  have hder : HasDerivAt (fun x ↦ J * (1 + (l - x) / lam)) _ x :=
    ((((hasDerivAt_id' _).const_sub l).div_const lam).const_add 1).const_mul J
  rw [hder.deriv]
  ring

/-- The linear profile of the backward flux satisfies its balance equation: its derivative with respect to x is also −(Fp − Fm)/lam. -/
theorem backward_flux_satisfies_balance (x l lam J Fm Fp : ℝ) (hx : 0 < x) (hl : 0 < l) (hlam : 0 < lam) (hJ : 0 < J)
    (eFm : Fm = J * (l - x) / lam) (eFp : Fp = J * (1 + (l - x) / lam)) :
    deriv (fun x ↦ J * (l - x) / lam) x = (-(Fp - Fm)) / lam := by
  subst eFp eFm
  have hder : HasDerivAt (fun x ↦ J * (l - x) / lam) _ x :=
    (((hasDerivAt_id' _).const_sub l).const_mul J).div_const lam
  rw [hder.deriv]
  ring

/-- For the linear flux profiles, the ratio of backward to forward flux at x = 0 is l/(l + lam). -/
theorem backscattering_coefficient_eq (l lam J r : ℝ) (hl : 0 < l) (hlam : 0 < lam) (hJ : 0 < J)
    (hne : J * (1 + (l - 0) / lam) ≠ 0)
    (er : r = J * (l - 0) / lam / (J * (1 + (l - 0) / lam))) :
    r = l / (l + lam) := by
  subst er
  grind

/-- With r taken from the linear flux profiles, the ballisticity (1 − r)/(1 + r) equals lam/(lam + 2l). -/
theorem ballisticity_from_backscattering (l lam J r : ℝ) (hl : 0 < l) (hlam : 0 < lam) (hJ : 0 < J)
    (hne : J * (1 + (l - 0) / lam) ≠ 0) (hne1 : 1 + r ≠ 0)
    (er : r = J * (l - 0) / lam / (J * (1 + (l - 0) / lam))) :
    (1 - r) / (1 + r) = lam / (lam + 2 * l) := by
  subst er
  grind

/-- For the linear flux profiles, the net flux equals minus the gradient of the density (Fp + Fm)/vi times the diffusion coefficient vi·lam/2. -/
theorem net_flux_satisfies_fick_law (x l lam J vi Fm Fp : ℝ) (hx : 0 < x) (hl : 0 < l) (hlam : 0 < lam) (hJ : 0 < J)
    (hvi : 0 < vi) (eFm : Fm = J * (l - x) / lam) (eFp : Fp = J * (1 + (l - x) / lam)) :
    (-(vi * lam / 2)) * deriv (fun x ↦ (J * (1 + (l - x) / lam) + J * (l - x) / lam) / vi) x = Fp - Fm := by
  subst eFp eFm
  have hder : HasDerivAt (fun x ↦ (J * (1 + (l - x) / lam) + J * (l - x) / lam) / vi) _ x :=
    ((((((hasDerivAt_id' _).const_sub l).div_const lam).const_add 1).const_mul J).fun_add ((((hasDerivAt_id' _).const_sub l).const_mul J).div_const lam)).div_const vi
  rw [hder.deriv]
  field_simp
  ring

/-- At fixed transport mass, temperature and critical-layer length, the logarithmic derivative of the average velocity vm·Bm with respect to the logarithm of the scattering time is 1 − Bm. -/
theorem velocity_sensitivity_to_scattering_time (l mx th tau vm lm Bm : ℝ) (hl : 0 < l) (hmx : 0 < mx) (hth : 0 < th) (htau : 0 < tau)
    (evm : vm = √(2 * th / (π * mx))) (elm : lm = 2 * th * tau / (mx * vm))
    (eBm : Bm = lm / (lm + 2 * l)) :
    tau * deriv (fun tau ↦ √(2 * th / (π * mx)) * (2 * th * tau / (mx * √(2 * th / (π * mx))) / (2 * th * tau / (mx * √(2 * th / (π * mx))) + 2 * l))) tau / (vm * Bm) = 1 - Bm := by
  subst eBm elm evm
  have hder : HasDerivAt (fun tau ↦ √(2 * th / (π * mx)) * (2 * th * tau / (mx * √(2 * th / (π * mx))) / (2 * th * tau / (mx * √(2 * th / (π * mx))) + 2 * l))) _ tau :=
    ((((hasDerivAt_id' _).const_mul (2 * th)).div_const (mx * √(2 * th / (π * mx)))).fun_div ((((hasDerivAt_id' _).const_mul (2 * th)).div_const (mx * √(2 * th / (π * mx)))).add_const (2 * l)) (by positivity)).const_mul (√(2 * th / (π * mx)))
  rw [hder.deriv]
  field_simp

/-- At fixed s and b, the derivative of the extracted ballisticity with respect to the injection-velocity exponent a is Bx/(1 − a + b). -/
theorem deriv_ballisticity_wrt_injection_exponent (s a b Bx : ℝ) (hs : 0 < s) (ha : 0 < a) (hb : 0 < b) (hne : 1 + b - a ≠ 0)
    (hne1 : 1 - a + b ≠ 0) (eBx : Bx = (1 + b - s) / (1 + b - a)) :
    deriv (fun a ↦ (1 + b - s) / (1 + b - a)) a = Bx / (1 - a + b) := by
  subst eBx
  have hder : HasDerivAt (fun a ↦ (1 + b - s) / (1 + b - a)) _ a :=
    (hasDerivAt_const _ (1 + b - s)).fun_div ((hasDerivAt_id' _).const_sub (1 + b)) hne
  rw [hder.deriv]
  field_simp
  ring

/-- At fixed s and a, the derivative of the extracted ballisticity with respect to the critical-layer exponent b is (1 − Bx)/(1 − a + b). -/
theorem deriv_ballisticity_wrt_layer_exponent (s a b Bx : ℝ) (hs : 0 < s) (ha : 0 < a) (hb : 0 < b) (hne : 1 + b - a ≠ 0)
    (hne1 : 1 - a + b ≠ 0) (eBx : Bx = (1 + b - s) / (1 + b - a)) :
    deriv (fun b ↦ (1 + b - s) / (1 + b - a)) b = (1 - Bx) / (1 - a + b) := by
  subst eBx
  have hder : HasDerivAt (fun b ↦ (1 + b - s) / (1 + b - a)) _ b :=
    (((hasDerivAt_id' _).const_add 1).sub_const s).fun_div (((hasDerivAt_id' _).const_add 1).sub_const a) hne
  rw [hder.deriv]
  field_simp
  ring

/-- At fixed a and b, the derivative of the extracted ballisticity with respect to the current sensitivity s is −1/(1 − a + b). -/
theorem deriv_ballisticity_wrt_current_sensitivity (s a b : ℝ) (hs : 0 < s) (ha : 0 < a) (hb : 0 < b) (hne : 1 + b - a ≠ 0)
    (hne1 : 1 - a + b ≠ 0) :
    deriv (fun s ↦ (1 + b - s) / (1 + b - a)) s = (-1) / (1 - a + b) := by
  have hder : HasDerivAt (fun s ↦ (1 + b - s) / (1 + b - a)) _ s :=
    ((hasDerivAt_id' _).const_sub (1 + b)).div_const (1 + b - a)
  rw [hder.deriv]
  ring

end BackscatteringAndBallisticityInAQuasi
